import Mathlib

/-!
# Electron gyration and reflection at a moving sheath edge

A nonrelativistic electron of charge −e moves without collisions in a plasma beside an electrode. The x-axis is the electrode's normal, pointing into the plasma, and a uniform magnetic field B points along +z, parallel to the electrode. No electric field acts on the plasma side of the sheath edge.

Between reflections the electron has velocity components v·cos(th + w·t) along x and v·sin(th + w·t) along y. Here v is its speed, t the time since it left the sheath edge, th the angle of departure from the normal, measured toward +y, and w = eB/m1 the cyclotron frequency, with m1 the electron mass.

The sheath edge acts as a smooth, heavy, lossless reflector. An electron arriving along the normal with speed v leaves with speed v + 2u, where u is the velocity of the edge toward the plasma at that moment.
-/

open Real

namespace ElectronGyrationAndReflectionAtA

/-- The time derivative of the electron's velocity component along x is −w times its velocity component along y. -/
theorem deriv_velocity_x_eq_neg_cyclotron_freq_mul_velocity_y (v w t th : ℝ) (hv : 0 < v) (hw : 0 < w) (ht : 0 < t) (hth : 0 < th) :
    deriv (fun t ↦ v * cos (th + w * t)) t = (-w) * v * sin (th + w * t) := by
  have hder : HasDerivAt (fun t ↦ v * cos (th + w * t)) _ t :=
    (((hasDerivAt_id' _).const_mul w).const_add th).cos.const_mul v
  rw [hder.deriv]
  ring

/-- The time derivative of the electron's velocity component along y is w times its velocity component along x. -/
theorem deriv_velocity_y_eq_cyclotron_freq_mul_velocity_x (v w t th : ℝ) (hv : 0 < v) (hw : 0 < w) (ht : 0 < t) (hth : 0 < th) :
    deriv (fun t ↦ v * sin (th + w * t)) t = w * v * cos (th + w * t) := by
  have hder : HasDerivAt (fun t ↦ v * sin (th + w * t)) _ t :=
    (((hasDerivAt_id' _).const_mul w).const_add th).sin.const_mul v
  rw [hder.deriv]
  ring

/-- When the electron's speed rises from v to v + 2u, its kinetic energy increases by 2·m1·u·(v + u). -/
theorem kinetic_energy_gain_of_sheath_reflection (v u m1 : ℝ) (hv : 0 < v) (hu : 0 < u) (hm1 : 0 < m1) :
    m1 / 2 * ((v + 2 * u) ^ 2 - v ^ 2) = 2 * m1 * u * (v + u) := by
  ring

end ElectronGyrationAndReflectionAtA
